import Mathlib

/-!
# Total quasi-steady-state approximation for formic acid on a copper film

Formic acid vapour in a closed, well-mixed chamber binds reversibly to identical, independent sites on a copper film (rate constants k₁ for binding, k₋₁ for desorption). Bound molecules convert irreversibly with rate constant k₂, freeing their sites. Mass action holds and the temperature is constant. All concentrations are numbers per gas volume.

a is the total site concentration, s the concentration of unconverted molecules, free and bound, M = (k₋₁ + k₂)/k₁ and kap = k₂/k₁. With bs = a + M + s and Rs = √(bs² − 4·a·s), cs = (bs − Rs)/2 is the steady bound concentration at fixed s. The bound concentration relaxes in the time 1/(k₁·Rs), and s changes on the time scale s/(k₂·cs). x and y are the steady concentrations of free molecules and free sites, and z is the variable bound concentration.
-/

open Real

namespace TotalQuasiSteadyStateApproximationFor

/-- The ratio of the relaxation time of the bound concentration to the time scale of s, kap·cs/(s·Rs), equals kap/(2·s)·(bs/Rs − 1). -/
theorem timescale_ratio_in_total_concentrations (a s M kap bs Rs cs : ℝ) (ha : 0 < a) (hs : 0 < s) (hM : 0 < M) (hkap : 0 < kap)
    (hne : s * Rs ≠ 0) (hne1 : Rs ≠ 0) (ebs : bs = a + M + s)
    (eRs : Rs = √(bs ^ 2 - 4 * a * s)) (ecs : cs = (bs - Rs) / 2) :
    kap * cs / (s * Rs) = kap / (2 * s) * (bs / Rs - 1) := by
  subst ecs eRs ebs
  grind

/-- The difference (1 + s/(2·M))²·(bs² − 4·a·s) − bs² equals s/(4·M²) times the sum of (4·M + s)·(M + s − a)² and 4·a·M·s. -/
theorem discriminant_difference_as_sum_with_square (a s M bs : ℝ) (ha : 0 < a) (hs : 0 < s) (hM : 0 < M) (ebs : bs = a + M + s) :
    (1 + s / (2 * M)) ^ 2 * (bs ^ 2 - 4 * a * s) - bs ^ 2 = s / (4 * M ^ 2) * ((4 * M + s) * (M + s - a) ^ 2 + 4 * a * M * s) := by
  subst ebs
  field_simp
  ring

/-- With both totals held fixed, the rate of change of the bound concentration z, divided by k₁, has a derivative with respect to z whose negative at the steady value x·y/M is x + y + M. -/
theorem relaxation_rate_over_binding_constant_at_steady_state (M x y : ℝ) (hM : 0 < M) (hx : 0 < x) (hy : 0 < y) :
    -deriv (fun z ↦ (y + x * y / M - z) * (x + x * y / M - z) - M * z) (x * y / M) = x + y + M := by
  have hder : HasDerivAt (fun z ↦ (y + x * y / M - z) * (x + x * y / M - z) - M * z) _ (x * y / M) :=
    (((hasDerivAt_id' _).const_sub (y + x * y / M)).fun_mul ((hasDerivAt_id' _).const_sub (x + x * y / M))).fun_sub ((hasDerivAt_id' _).const_mul M)
  rw [hder.deriv]
  ring

end TotalQuasiSteadyStateApproximationFor
